import Mathlib

/-!
# Antiferromagnetic skyrmion pair: relaxation rate and exchange cost

An antiferromagnetic skyrmion pair is modelled as two rigid, massless cores, one per sublattice, with gyrocouplings +g and −g. Each core has drag coefficient b and takes half of the applied force; a spring of constant k joins them. For motion varying in time as exp(−gr·t), gr is the decay rate, and the impedance is the ratio of applied force to mean velocity.

For the exchange energy, (nx, ny, nz) is the model skyrmion texture of radius a, centred at the origin, at the point (x, y). (lx, ly, lz) is the same texture centred at (s, 0), taken at the same point. The sublattice directions are n and −l. The denominators are q0 = x² + y² + a² and q1 = (x − s)² + y² + a².
-/

open Real

namespace AntiferromagneticSkyrmionPairRelaxationRateAnd

/-- At the decay rate gr = 2bk/(g² + b²), the impedance of the pair, 2b − gr·(g²/k)/(1 − gr·b/(2k)), is zero. -/
theorem impedance_zero_at_relaxation_rate (g k b gr : ℝ) (hg : 0 < g) (hk : 0 < k) (hb : 0 < b) (hne : 1 - gr * b / (2 * k) ≠ 0)
    (egr : gr = 2 * b * k / (g ^ 2 + b ^ 2)) :
    2 * b - gr * (g ^ 2 / k) / (1 - gr * b / (2 * k)) = 0 := by
  subst egr
  field_simp
  ring

/-- With one texture displaced by s from the other, the exchange energy cost per area, in units of the exchange constant, is 1 − n·l = 2a²s²/(q0·q1). -/
theorem exchange_cost_density_of_relative_displacement (a s x y q1 lx ly lz q0 nx ny nz : ℝ) (ha : 0 < a) (hs : 0 < s) (hne : q1 ≠ 0)
    (hne1 : q0 ≠ 0) (hne2 : q0 * q1 ≠ 0) (eq1 : q1 = (x - s) ^ 2 + y ^ 2 + a ^ 2)
    (elx : lx = 2 * a * (x - s) / q1) (ely : ly = 2 * a * y / q1)
    (elz : lz = ((x - s) ^ 2 + y ^ 2 - a ^ 2) / q1) (eq0 : q0 = x ^ 2 + y ^ 2 + a ^ 2)
    (enx : nx = 2 * a * x / q0) (eny : ny = 2 * a * y / q0)
    (enz : nz = (x ^ 2 + y ^ 2 - a ^ 2) / q0) :
    1 - (nx * lx + ny * ly + nz * lz) = 2 * a ^ 2 * s ^ 2 / (q0 * q1) := by
  subst enz eny enx eq0 elz ely elx eq1
  field_simp
  ring

end AntiferromagneticSkyrmionPairRelaxationRateAnd
